import Mathlib

/-!
# Metal debiasing: current distribution along a diode finger

A diode finger extends from x = 0 to x = Ws, its width, between ohmic anode and cathode rails with summed resistance per length rs. The model is one-dimensional and steady, with constant parameters. Above its knee voltage the diode is linear, with on-resistance ps (ohms times length). The transfer length is ls = √(ps/rs), and ts = Ws/ls.

The terminal current Is enters the anode rail at x = 0. When it leaves the cathode rail at the same end, the anode rail carries Is·sinh((Ws − x)/ls)/sinh ts, and jx is the diode current per unit width at x.

When it leaves at x = Ws instead, the anode rail carries Is·[cc + (aa·sinh((Ws − x)/ls) − cc·sinh(x/ls))/sinh ts], and jox is the diode current per unit width. Here aa and cc = 1 − aa are the anode's and cathode's shares of rs.
-/

open Real

namespace MetalDebiasingCurrentDistributionAlongA

/-- With both terminals at x = 0, adding the anode rail current at x = Ws to Is leaves Is unchanged: the rail current is zero at the open end. -/
theorem rail_current_vanishes_at_open_end (Ws rs ps Is : ℝ) (hWs : 0 < Ws) (hrs : 0 < rs) (hps : 0 < ps) (hIs : 0 < Is) :
    Is + Is * sinh ((Ws - Ws) / √(ps / rs)) / sinh (Ws / √(ps / rs)) = Is := by
  norm_num

/-- With both terminals at x = 0, the anode rail current at x = 0 equals the terminal current Is. -/
theorem rail_current_at_fed_end_eq_terminal_current (Ws rs ps Is : ℝ) (hWs : 0 < Ws) (hrs : 0 < rs) (hps : 0 < ps) (hIs : 0 < Is) :
    Is * sinh ((Ws - 0) / √(ps / rs)) / sinh (Ws / √(ps / rs)) = Is := by
  field_simp
  ring

/-- With both terminals at x = 0, the derivative of the anode rail current with respect to x, at x > 0, is −jx, where jx = Is·cosh((Ws − x)/ls)/(ls·sinh ts) is the diode current per unit width. -/
theorem rail_current_deriv_eq_neg_diode_current (x Ws rs ps Is ls ts jx : ℝ) (hx : 0 < x) (hWs : 0 < Ws) (hrs : 0 < rs) (hps : 0 < ps)
    (hIs : 0 < Is) (els : ls = √(ps / rs)) (ets : ts = Ws / ls)
    (ejx : jx = Is * cosh ((Ws - x) / ls) / (ls * sinh ts)) :
    deriv (fun x ↦ Is * sinh ((Ws - x) / √(ps / rs)) / sinh (Ws / √(ps / rs))) x = -jx := by
  subst ejx ets els
  have hder : HasDerivAt (fun x ↦ Is * sinh ((Ws - x) / √(ps / rs)) / sinh (Ws / √(ps / rs))) _ x :=
    ((((hasDerivAt_id' _).const_sub Ws).div_const (√(ps / rs))).sinh.const_mul Is).div_const (sinh (Ws / √(ps / rs)))
  rw [hder.deriv]
  ring

/-- With both terminals at x = 0, the effective width, the terminal current divided by the diode current per unit width at x = 0, equals ls·tanh ts. -/
theorem effective_width_eq_transfer_length_mul_tanh (Ws rs ps Is ls ts : ℝ) (hWs : 0 < Ws) (hrs : 0 < rs) (hps : 0 < ps) (hIs : 0 < Is)
    (els : ls = √(ps / rs)) (ets : ts = Ws / ls) :
    Is / (Is * cosh ((Ws - 0) / √(ps / rs)) / (√(ps / rs) * sinh (Ws / √(ps / rs)))) = ls * tanh ts := by
  subst ets els
  simp only [Real.sinh_eq, Real.cosh_eq, Real.tanh_eq_sinh_div_cosh]
  field_simp
  ring

/-- With the drain at x = Ws, the derivative of the anode rail current with respect to x, at x > 0, is −jox, where jox = Is·(aa·cosh((Ws − x)/ls) + cc·cosh(x/ls))/(ls·sinh ts) is the diode current per unit width. -/
theorem far_drain_anode_current_deriv_eq_neg_diode_current (x Ws rs ps Is aa cc ls ts jox : ℝ) (hx : 0 < x) (hWs : 0 < Ws) (hrs : 0 < rs)
    (hps : 0 < ps) (hIs : 0 < Is) (haa : 0 < aa) (ecc : cc = 1 - aa) (els : ls = √(ps / rs))
    (ets : ts = Ws / ls)
    (ejox : jox = Is * (aa * cosh ((Ws - x) / ls) + cc * cosh (x / ls)) / (ls * sinh ts)) :
    deriv (fun x ↦ Is * (1 - aa + (aa * sinh ((Ws - x) / √(ps / rs)) - (1 - aa) * sinh (x / √(ps / rs))) / sinh (Ws / √(ps / rs)))) x = -jox := by
  subst ejox ets els ecc
  have hder : HasDerivAt (fun x ↦ Is * (1 - aa + (aa * sinh ((Ws - x) / √(ps / rs)) - (1 - aa) * sinh (x / √(ps / rs))) / sinh (Ws / √(ps / rs)))) _ x :=
    (((((((hasDerivAt_id' _).const_sub Ws).div_const (√(ps / rs))).sinh.const_mul aa).fun_sub (((hasDerivAt_id' _).div_const (√(ps / rs))).sinh.const_mul (1 - aa))).div_const (sinh (Ws / √(ps / rs)))).const_add (1 - aa)).const_mul Is
  rw [hder.deriv]
  ring

end MetalDebiasingCurrentDistributionAlongA
